import Mathlib

/-!
# Parabolic growth of a void by vacancy diffusion

An isolated spherical void grows in a dislocation-free silicon crystal at constant temperature. Dilute vacancies obey Fick's law with isotropic diffusivity Dd. Capillarity is neglected: the concentration (number per volume) has its equilibrium value Cq at the void surface and the constant value Cq + dC far away, so dC is the excess. In the quasi-steady approximation, the concentration at distance r from the centre of a void of radius a is Cq + dC − dC·a/r.

In the first theorem a is the current radius. In the second, a is the radius at time 0, and Rt = √(a² + 2·Dd·Om·dC·t) is the radius at time t under the parabolic growth law. Om is the volume per lattice site, and the lattice is rigid, so the void replaces 4π·Rt³/(3·Om) sites. The quantities a, Dd, dC, Cq, Om and t are taken positive.
-/

open Real

namespace ParabolicGrowthOfAVoidBy

/-- For the steady profile Cq + dC − dC·a/r, the number of vacancies reaching the void per unit time, that is, the area 4π·a² times Dd times the radial concentration gradient at r = a, equals 4π·a·Dd·dC. -/
theorem vacancy_arrival_rate_of_steady_profile (a Dd dC Cq : ℝ) (ha : 0 < a) (hDd : 0 < Dd) (hdC : 0 < dC) (hCq : 0 < Cq) :
    4 * π * a ^ 2 * Dd * deriv (fun r ↦ Cq + dC - dC * a / r) a = 4 * π * a * Dd * dC := by
  have hder : HasDerivAt (fun r ↦ Cq + dC - dC * a / r) _ a :=
    ((hasDerivAt_const _ (dC * a)).fun_div (hasDerivAt_id' _) (by positivity)).const_sub (Cq + dC)
  rw [hder.deriv]
  field_simp
  ring

/-- If the radius follows the parabolic law Rt = √(a² + 2·Dd·Om·dC·t), the time derivative of the number of lattice sites replaced by the void equals 4π·Rt·Dd·dC, the quasi-steady vacancy arrival rate at radius Rt. -/
theorem parabolic_law_site_gain_eq_arrival_rate (a Dd t dC Om Rt : ℝ) (ha : 0 < a) (hDd : 0 < Dd) (ht : 0 < t) (hdC : 0 < dC)
    (hOm : 0 < Om) (eRt : Rt = √(a ^ 2 + 2 * Dd * Om * dC * t)) :
    deriv (fun t ↦ 4 * π * (√(a ^ 2 + 2 * Dd * Om * dC * t)) ^ 3 / (3 * Om)) t = 4 * π * Rt * Dd * dC := by
  subst eRt
  have hder : HasDerivAt (fun t ↦ 4 * π * (√(a ^ 2 + 2 * Dd * Om * dC * t)) ^ 3 / (3 * Om)) _ t :=
    ((((((hasDerivAt_id' _).const_mul (2 * Dd * Om * dC)).const_add (a ^ 2)).sqrt (by positivity)).fun_pow 3).const_mul (4 * π)).div_const (3 * Om)
  rw [hder.deriv]
  field_simp
  ring

end ParabolicGrowthOfAVoidBy
